import Mathlib

/-!
# Two algebraic steps for the screened Coulomb interaction

Two particles of reduced mass μ attract through the potential −g·exp(−R/λ)/R, with distance R, strength g > 0 and screening length λ. In momentum space its partial waves involve the Legendre functions Qₗ(z) = ½∫₋₁¹ [(1−t²)/(2(z−t))]ˡ dt/(z−t), with z > 1. In the first theorem, t is this integration variable and r stands for z + √(z²−1), so that z = (r + 1/r)/2.

In the second theorem, a is the dimensionless screening parameter a_B/λ, where a_B = ħ²/(μg) is the Bohr radius. The s-wave trial function u(p) = p/(p²+β²)², with p the wave number and u equal to p times the radial momentum-space wave function, has the energy x² − 8x³/(2x+a)² in units of ħ²/(2μa_B²), where x = βa_B. This energy expression and the integral for Qₗ are taken as given.
-/

open Real

namespace TwoAlgebraicStepsForTheScreened

/-- For r > 0, t > 0 and z = (r + 1/r)/2 different from t, the difference between 1/r and the bracket (1−t²)/(2(z−t)) in the integral for Qₗ equals (t − 1/r)²/(2(z−t)). -/
theorem inverse_r_sub_legendre_bracket_eq_square_quotient (r t : ℝ) (hr : 0 < r) (ht : 0 < t) (hne : 2 * ((r + 1 / r) / 2 - t) ≠ 0) :
    1 / r - (1 - t ^ 2) / (2 * ((r + 1 / r) / 2 - t)) = (t - 1 / r) ^ 2 / (2 * ((r + 1 / r) / 2 - t)) := by
  grind

/-- For a screening parameter a > 0, the dimensionless trial energy x² − 8x³/(2x+a)² at x = 1/2 equals 1/4 − 1/(1+a)². -/
theorem trial_energy_at_x_one_half (a : ℝ) (ha : 0 < a) :
    (1 / 2) ^ 2 - 8 * (1 / 2) ^ 3 / (2 * (1 / 2) + a) ^ 2 = 1 / 4 - 1 / (1 + a) ^ 2 := by
  ring

end TwoAlgebraicStepsForTheScreened
